import Mathlib

/-!
# Phonon content of coupled phonon–plasmon modes at an oxide–semiconductor interface

A polar oxide with one vibration meets a conducting semiconductor; fields are electrostatic, responses linear, local, isotropic and undamped. An interface mode has mass-weighted ionic and electronic amplitudes u, v (taken positive), polarisation amplitudes bb·u, aa·v, and potential amplitude Phi. e0 is the vacuum permittivity; kI and kI+dk are the oxide's high-frequency and static relative permittivities, kS the semiconductor's background one; nrm = √(e0(kI+kS)). The coupling frequency is gs = bb/nrm, the interface plasma frequency ws = aa/nrm. Squared frequencies are Tq (transverse optical phonon), Gq = gs² = Tq·dk/(kI+kS), Pq = ws² and Sq = Tq+Gq (surface optical phonon). The coupled modes' squared frequencies Lp (upper) and Lm (lower) are the eigenvalues of K = [[Sq, gs·ws], [gs·ws, Pq]]; Dl = Lp−Lm. Fp and Fm are their phonon fractions, the ions' shares of the kinetic energy.
-/

open Real

namespace PhononContentOfCoupledPhononPlasmon

/-- With the potential Phi = −(gs·u + ws·v)/nrm set by the interface boundary condition, the force −Tq·u + bb·Phi on the ions equals minus the first row of K applied to (u, v). -/
theorem ionic_force_eq_neg_first_row (e0 kI kS aa bb u v Tq nrm gs ws Phi : ℝ) (he0 : 0 < e0) (hkI : 0 < kI) (hkS : 0 < kS)
    (haa : 0 < aa) (hbb : 0 < bb) (hu : 0 < u) (hv : 0 < v) (hTq : 0 < Tq)
    (enrm : nrm = √(e0 * (kI + kS))) (egs : gs = bb / nrm) (ews : ws = aa / nrm)
    (ePhi : Phi = (-(gs * u + ws * v)) / nrm) :
    (-Tq) * u + bb * Phi = -((Tq + gs ^ 2) * u + gs * ws * v) := by
  subst ePhi ews egs enrm
  ring

/-- With the same potential, the force aa·Phi on the electrons equals minus the second row of K applied to (u, v). -/
theorem electronic_force_eq_neg_second_row (e0 kI kS aa bb u v nrm gs ws Phi : ℝ) (he0 : 0 < e0) (hkI : 0 < kI) (hkS : 0 < kS)
    (haa : 0 < aa) (hbb : 0 < bb) (hu : 0 < u) (hv : 0 < v) (enrm : nrm = √(e0 * (kI + kS)))
    (egs : gs = bb / nrm) (ews : ws = aa / nrm) (ePhi : Phi = (-(gs * u + ws * v)) / nrm) :
    aa * Phi = -(gs * ws * u + ws ^ 2 * v) := by
  subst ePhi ews egs enrm
  ring

/-- The squared surface optical phonon frequency Tq + Tq·dk/(kI + kS) equals Tq times the ratio of the summed static permittivities kI + dk + kS to the summed permittivities kI + kS. -/
theorem surface_phonon_frequency_sq_from_permittivities (kI kS dk Tq : ℝ) (hkI : 0 < kI) (hkS : 0 < kS) (hdk : 0 < dk) (hTq : 0 < Tq) :
    Tq + Tq * dk / (kI + kS) = Tq * (kI + dk + kS) / (kI + kS) := by
  field_simp
  ring

/-- The derivative with respect to u of the elastic plus field energy Tq·u²/2 + e0(kI + kS)·Phi²/2, with Phi expressed through u and v by the boundary condition, equals the first row of K applied to (u, v). -/
theorem potential_energy_deriv_ionic_eq_first_row (e0 kI kS aa bb u v Tq nrm gs ws : ℝ) (he0 : 0 < e0) (hkI : 0 < kI) (hkS : 0 < kS)
    (haa : 0 < aa) (hbb : 0 < bb) (hu : 0 < u) (hv : 0 < v) (hTq : 0 < Tq)
    (enrm : nrm = √(e0 * (kI + kS))) (egs : gs = bb / nrm) (ews : ws = aa / nrm) :
    deriv (fun u ↦ Tq * u ^ 2 / 2 + e0 * (kI + kS) * ((-(bb / √(e0 * (kI + kS)) * u + aa / √(e0 * (kI + kS)) * v)) / √(e0 * (kI + kS))) ^ 2 / 2) u = (Tq + gs ^ 2) * u + gs * ws * v := by
  subst ews egs enrm
  have hder : HasDerivAt (fun u ↦ Tq * u ^ 2 / 2 + e0 * (kI + kS) * ((-(bb / √(e0 * (kI + kS)) * u + aa / √(e0 * (kI + kS)) * v)) / √(e0 * (kI + kS))) ^ 2 / 2) _ u :=
    ((((hasDerivAt_id' _).fun_pow 2).const_mul Tq).div_const 2).fun_add (((((((hasDerivAt_id' _).const_mul (bb / √(e0 * (kI + kS)))).add_const (aa / √(e0 * (kI + kS)) * v)).fun_neg.div_const (√(e0 * (kI + kS)))).fun_pow 2).const_mul (e0 * (kI + kS))).div_const 2)
  rw [hder.deriv]
  grind

/-- The derivative of the same elastic plus field energy with respect to v equals the second row of K applied to (u, v). -/
theorem potential_energy_deriv_electronic_eq_second_row (e0 kI kS aa bb u v Tq nrm gs ws : ℝ) (he0 : 0 < e0) (hkI : 0 < kI) (hkS : 0 < kS)
    (haa : 0 < aa) (hbb : 0 < bb) (hu : 0 < u) (hv : 0 < v) (hTq : 0 < Tq)
    (enrm : nrm = √(e0 * (kI + kS))) (egs : gs = bb / nrm) (ews : ws = aa / nrm) :
    deriv (fun v ↦ Tq * u ^ 2 / 2 + e0 * (kI + kS) * ((-(bb / √(e0 * (kI + kS)) * u + aa / √(e0 * (kI + kS)) * v)) / √(e0 * (kI + kS))) ^ 2 / 2) v = gs * ws * u + ws ^ 2 * v := by
  subst ews egs enrm
  have hder : HasDerivAt (fun v ↦ Tq * u ^ 2 / 2 + e0 * (kI + kS) * ((-(bb / √(e0 * (kI + kS)) * u + aa / √(e0 * (kI + kS)) * v)) / √(e0 * (kI + kS))) ^ 2 / 2) _ v :=
    (((((((hasDerivAt_id' _).const_mul (aa / √(e0 * (kI + kS)))).const_add (bb / √(e0 * (kI + kS)) * u)).fun_neg.div_const (√(e0 * (kI + kS)))).fun_pow 2).const_mul (e0 * (kI + kS))).div_const 2).const_add (Tq * u ^ 2 / 2)
  rw [hder.deriv]
  grind

/-- The characteristic polynomial of K, λ² − (Tq + Gq + Pq)λ + Pq·Tq, takes the value −Gq·Tq at the squared transverse optical phonon frequency λ = Tq. -/
theorem char_poly_at_transverse_phonon (Tq Gq Pq : ℝ) (hTq : 0 < Tq) (hGq : 0 < Gq) (hPq : 0 < Pq) :
    Tq ^ 2 - (Tq + Gq + Pq) * Tq + Pq * Tq = (-Gq) * Tq := by
  ring

/-- The characteristic polynomial of K takes the value −Gq·Pq at the squared surface optical phonon frequency λ = Sq. -/
theorem char_poly_at_surface_phonon (Tq Gq Pq Sq : ℝ) (hTq : 0 < Tq) (hGq : 0 < Gq) (hPq : 0 < Pq) (eSq : Sq = Tq + Gq) :
    Sq ^ 2 - (Tq + Gq + Pq) * Sq + Pq * Tq = (-Gq) * Pq := by
  subst eSq
  ring

/-- The eigenvector expression (Lp − Pq)²/((Lp − Pq)² + Gq·Pq) for the phonon fraction of the upper mode equals Fp = (Lp − Pq)/(Lp − Lm). -/
theorem upper_phonon_fraction_closed_form (Tq Gq Pq Sq Dl Lm Lp Fp : ℝ) (hTq : 0 < Tq) (hGq : 0 < Gq) (hPq : 0 < Pq)
    (hne : Lp - Lm ≠ 0) (hne1 : (Lp - Pq) ^ 2 + Gq * Pq ≠ 0) (eSq : Sq = Tq + Gq)
    (eDl : Dl = √((Pq - Sq) ^ 2 + 4 * Gq * Pq)) (eLm : Lm = (Sq + Pq - Dl) / 2)
    (eLp : Lp = (Sq + Pq + Dl) / 2) (eFp : Fp = (Lp - Pq) / (Lp - Lm)) :
    (Lp - Pq) ^ 2 / ((Lp - Pq) ^ 2 + Gq * Pq) = Fp := by
  subst eFp eLp eLm eDl eSq
  grind

/-- The eigenvector expression (Lm − Pq)²/((Lm − Pq)² + Gq·Pq) for the phonon fraction of the lower mode equals Fm = (Pq − Lm)/(Lp − Lm). -/
theorem lower_phonon_fraction_closed_form (Tq Gq Pq Sq Dl Lm Lp Fm : ℝ) (hTq : 0 < Tq) (hGq : 0 < Gq) (hPq : 0 < Pq)
    (hne : Lp - Lm ≠ 0) (hne1 : (Lm - Pq) ^ 2 + Gq * Pq ≠ 0) (eSq : Sq = Tq + Gq)
    (eDl : Dl = √((Pq - Sq) ^ 2 + 4 * Gq * Pq)) (eLm : Lm = (Sq + Pq - Dl) / 2)
    (eLp : Lp = (Sq + Pq + Dl) / 2) (eFm : Fm = (Pq - Lm) / (Lp - Lm)) :
    (Lm - Pq) ^ 2 / ((Lm - Pq) ^ 2 + Gq * Pq) = Fm := by
  subst eFm eLp eLm eDl eSq
  grind

/-- The phonon fractions of the upper and lower modes add up to 1. -/
theorem phonon_fractions_sum_to_one (Tq Gq Pq Sq Dl Lm Lp Fm Fp : ℝ) (hTq : 0 < Tq) (hGq : 0 < Gq) (hPq : 0 < Pq)
    (hne : Lp - Lm ≠ 0) (eSq : Sq = Tq + Gq) (eDl : Dl = √((Pq - Sq) ^ 2 + 4 * Gq * Pq))
    (eLm : Lm = (Sq + Pq - Dl) / 2) (eLp : Lp = (Sq + Pq + Dl) / 2)
    (eFm : Fm = (Pq - Lm) / (Lp - Lm)) (eFp : Fp = (Lp - Pq) / (Lp - Lm)) :
    Fp + Fm = 1 := by
  subst eFp eFm eLp eLm eDl eSq
  grind

/-- The phonon fraction of the upper mode equals (1 + (Sq − Pq)/Dl)/2, where Sq − Pq is the detuning and Dl the splitting of the squared frequencies. -/
theorem upper_phonon_fraction_from_detuning (Tq Gq Pq Sq Dl Lm Lp Fp : ℝ) (hTq : 0 < Tq) (hGq : 0 < Gq) (hPq : 0 < Pq)
    (hne : Lp - Lm ≠ 0) (hne1 : Dl ≠ 0) (eSq : Sq = Tq + Gq)
    (eDl : Dl = √((Pq - Sq) ^ 2 + 4 * Gq * Pq)) (eLm : Lm = (Sq + Pq - Dl) / 2)
    (eLp : Lp = (Sq + Pq + Dl) / 2) (eFp : Fp = (Lp - Pq) / (Lp - Lm)) :
    Fp = (1 + (Sq - Pq) / Dl) / 2 := by
  subst eFp eLp eLm eDl eSq
  grind

/-- When the interface plasma frequency equals the surface optical phonon frequency, so that Sq stands in place of Pq, the phonon fraction of the upper mode is 1/2. -/
theorem upper_phonon_fraction_half_at_resonance (Tq Gq Sq : ℝ) (hTq : 0 < Tq) (hGq : 0 < Gq)
    (hne : (Tq + Gq + Sq + √((Sq - (Tq + Gq)) ^ 2 + 4 * Gq * Sq)) / 2 - (Tq + Gq + Sq - √((Sq - (Tq + Gq)) ^ 2 + 4 * Gq * Sq)) / 2 ≠ 0)
    (eSq : Sq = Tq + Gq) :
    ((Tq + Gq + Sq + √((Sq - (Tq + Gq)) ^ 2 + 4 * Gq * Sq)) / 2 - Sq) / ((Tq + Gq + Sq + √((Sq - (Tq + Gq)) ^ 2 + 4 * Gq * Sq)) / 2 - (Tq + Gq + Sq - √((Sq - (Tq + Gq)) ^ 2 + 4 * Gq * Sq)) / 2) = 1 / 2 := by
  subst eSq
  field_simp
  ring

end PhononContentOfCoupledPhononPlasmon
